import Mathlib

/-!
# Elastic energy of a doped silicon layer coherent with its substrate

A uniform (001) film of cubic silicon is coherent with a thick substrate that fixes its in-plane dimensions; its top surface is traction-free. Strains are small and positive in tension. The elastic constants do not depend on doping.

The stiffnesses c₁₁ and c₁₂ are p and q, and ei is the elastic strain along each in-plane cube axis. Zero normal stress makes the elastic strain along the surface normal e_z = −2·q·ei/p. The biaxial modulus is Ms = p + q − 2q²/p.

A substitutional dopant has concentration Cs (atoms per volume of undoped, stress-free silicon) and causes the stress-free linear strain bs·Cs, where bs is the linear misfit per unit concentration. With es the imposed in-plane elastic strain at zero concentration, the in-plane elastic strain is es − bs·Cs. The theorems take all their variables positive.
-/

open Real

namespace ElasticEnergyOfADopedSilicon

/-- For positive stiffnesses p, q and tensile in-plane strain ei, the elastic energy per volume (p/2)(2·ei² + e_z²) + q(ei² + 2·ei·e_z), evaluated at e_z = −2·q·ei/p, equals the biaxial modulus p + q − 2q²/p times ei². -/
theorem film_elastic_energy_eq_biaxial_modulus_mul_strain_sq (p q ei : ℝ) (hp : 0 < p) (hq : 0 < q) (hei : 0 < ei) :
    p / 2 * (2 * ei ^ 2 + ((-2) * q * ei / p) ^ 2) + q * (ei ^ 2 + 2 * ei * ((-2) * q * ei / p)) = (p + q - 2 * q ^ 2 / p) * ei ^ 2 := by
  field_simp
  ring

/-- For positive Cs, Ms, bs and es, the derivative of the elastic energy per volume Ms·(es − bs·Cs)² with respect to the dopant concentration Cs is −2·bs times the in-plane stress Ms·(es − bs·Cs). -/
theorem elastic_energy_deriv_wrt_concentration (Cs Ms bs es : ℝ) (hCs : 0 < Cs) (hMs : 0 < Ms) (hbs : 0 < bs) (hes : 0 < es) :
    deriv (fun Cs ↦ Ms * (es - bs * Cs) ^ 2) Cs = (-2) * bs * Ms * (es - bs * Cs) := by
  have hder : HasDerivAt (fun Cs ↦ Ms * (es - bs * Cs) ^ 2) _ Cs :=
    ((((hasDerivAt_id' _).const_mul bs).const_sub es).fun_pow 2).const_mul Ms
  rw [hder.deriv]
  ring

end ElasticEnergyOfADopedSilicon
